import Mathlib

/-!
# A piezoresistor with Johnson and Hooge noise: circuit response, noise as strain, and scaling

A uniform piezoresistive bar has length Ll, cross-section Aa, thermal conductivity kap, and Nn = nn·Aa·Ll carriers of density nn, mobility mob and charge magnitude qq. Its resistance is Rr = R0(1 + x), where R0 is the mean unstrained resistance and x is the gauge factor Gg times the strain, plus a spontaneous relative fluctuation. A constant source voltage U drives the bar through a series resistance Rs; a thermal emf en acts in series. At the operating point (x = 0, en = 0) the bar has voltage V₀ = U·R0/(Rs + R0), field Ef = V₀/Ll and dissipated power Pp = V₀²/R0. The two noises are independent, with one-sided spectral densities aa/(Nn·f) for the fluctuation (Hooge parameter aa, frequency f) and 4·kT·R0 for the emf (kT is Boltzmann's constant times temperature). The factor s rescales the shape. Parameters are taken positive.
-/

open Real

namespace APiezoresistorWithJohnsonAndHooge

/-- The resistance Ll/(qq·nn·mob·Aa) of the bar equals Ll² divided by the product of charge, mobility and carrier number nn·Aa·Ll. -/
theorem resistance_in_terms_of_carrier_number (Ll Aa qq mob nn : ℝ) (hLl : 0 < Ll) (hAa : 0 < Aa) (hqq : 0 < qq) (hmob : 0 < mob)
    (hnn : 0 < nn) :
    Ll / (qq * nn * mob * Aa) = Ll ^ 2 / (qq * mob * (nn * Aa * Ll)) := by
  field_simp

/-- With the loop current (U − en)/(Rs + Rr), the ohmic drop across the bar plus the emf equals the terminal voltage (Rr·U + Rs·en)/(Rs + Rr). -/
theorem terminal_voltage_from_loop_current (U Rs Rr en : ℝ) (hU : 0 < U) (hRs : 0 < Rs) (hRr : 0 < Rr) (hen : 0 < en) :
    Rr * (U - en) / (Rs + Rr) + en = (Rr * U + Rs * en) / (Rs + Rr) := by
  field_simp
  ring

/-- The drop across the series resistance at the current (U − en)/(Rs + Rr) and the terminal voltage of the bar add up to the source voltage U. -/
theorem current_and_voltage_satisfy_loop_law (U Rs Rr en : ℝ) (hU : 0 < U) (hRs : 0 < Rs) (hRr : 0 < Rr) (hen : 0 < en) :
    Rs * (U - en) / (Rs + Rr) + (Rr * U + Rs * en) / (Rs + Rr) = U := by
  field_simp
  ring

/-- At the operating point, the derivative of the terminal voltage with respect to the relative resistance change x is Rs/(Rs + R0) times the dc voltage V₀. -/
theorem voltage_response_to_relative_resistance_change (U Rs R0 : ℝ) (hU : 0 < U) (hRs : 0 < Rs) (hR0 : 0 < R0) (hne : Rs + R0 * (1 + 0) ≠ 0) :
    deriv (fun x ↦ (R0 * (1 + x) * U + Rs * 0) / (Rs + R0 * (1 + x))) 0 = Rs / (Rs + R0) * (U * R0 / (Rs + R0)) := by
  have hder : HasDerivAt (fun x ↦ (R0 * (1 + x) * U + Rs * 0) / (Rs + R0 * (1 + x))) _ 0 :=
    (((((hasDerivAt_id' _).const_add 1).const_mul R0).mul_const U).add_const (Rs * 0)).fun_div ((((hasDerivAt_id' _).const_add 1).const_mul R0).const_add Rs) (by positivity)
  rw [hder.deriv]
  field_simp
  ring

/-- At the operating point, the derivative of the terminal voltage with respect to the emf is Rs/(Rs + R0). -/
theorem voltage_response_to_emf (U Rs R0 : ℝ) (hU : 0 < U) (hRs : 0 < Rs) (hR0 : 0 < R0) (hne : Rs + R0 * (1 + 0) ≠ 0) :
    deriv (fun en ↦ (R0 * (1 + 0) * U + Rs * en) / (Rs + R0 * (1 + 0))) 0 = Rs / (Rs + R0) := by
  have hder : HasDerivAt (fun en ↦ (R0 * (1 + 0) * U + Rs * en) / (Rs + R0 * (1 + 0))) _ 0 :=
    (((hasDerivAt_id' _).const_mul Rs).const_add (R0 * (1 + 0) * U)).div_const (Rs + R0 * (1 + 0))
  rw [hder.deriv]
  ring

/-- At the operating point, the derivative of the current with respect to the relative resistance change x is −V₀/(Rs + R0). -/
theorem current_response_to_relative_resistance_change (U Rs R0 : ℝ) (hU : 0 < U) (hRs : 0 < Rs) (hR0 : 0 < R0) (hne : Rs + R0 * (1 + 0) ≠ 0) :
    deriv (fun x ↦ (U - 0) / (Rs + R0 * (1 + x))) 0 = (-(U * R0 / (Rs + R0))) / (Rs + R0) := by
  have hder : HasDerivAt (fun x ↦ (U - 0) / (Rs + R0 * (1 + x))) _ 0 :=
    (hasDerivAt_const _ (U - 0)).fun_div ((((hasDerivAt_id' _).const_add 1).const_mul R0).const_add Rs) (by positivity)
  rw [hder.deriv]
  field_simp
  ring

/-- At the operating point, the derivative of the current with respect to the emf is −1/(Rs + R0). -/
theorem current_response_to_emf (U Rs R0 : ℝ) (hU : 0 < U) (hRs : 0 < Rs) (hR0 : 0 < R0) (hne : Rs + R0 * (1 + 0) ≠ 0) :
    deriv (fun en ↦ (U - en) / (Rs + R0 * (1 + 0))) 0 = (-1) / (Rs + R0) := by
  have hder : HasDerivAt (fun en ↦ (U - en) / (Rs + R0 * (1 + 0))) _ 0 :=
    ((hasDerivAt_id' _).const_sub U).div_const (Rs + R0 * (1 + 0))
  rw [hder.deriv]
  ring

/-- With V₀ = √(Pp·R0), the sum of the Hooge and Johnson voltage noise densities, divided by the squared strain response (Gg·V₀)², equals (aa/(Nn·f) + 4·kT/Pp)/Gg². At given power this expression does not contain R0. -/
theorem strain_noise_density_independent_of_resistance_at_fixed_power (R0 f kT aa Nn Pp Gg : ℝ) (hR0 : 0 < R0) (hf : 0 < f) (hkT : 0 < kT) (haa : 0 < aa)
    (hNn : 0 < Nn) (hPp : 0 < Pp) (hGg : 0 < Gg) :
    (aa * (√(Pp * R0)) ^ 2 / (Nn * f) + 4 * kT * R0) / (Gg * √(Pp * R0)) ^ 2 = (aa / (Nn * f) + 4 * kT / Pp) / Gg ^ 2 := by
  field_simp
  rw [Real.sq_sqrt (by positivity)]
  ring

/-- Multiplying the length by s and dividing the cross-section by s, in the same material, multiplies the resistance by s². -/
theorem resistance_scales_quadratically_with_length_at_fixed_volume (Ll Aa qq mob nn s : ℝ) (hLl : 0 < Ll) (hAa : 0 < Aa) (hqq : 0 < qq) (hmob : 0 < mob)
    (hnn : 0 < nn) (hs : 0 < s) :
    s * Ll / (qq * nn * mob * Aa / s) = s ^ 2 * Ll / (qq * nn * mob * Aa) := by
  field_simp

/-- The power dissipated at the voltage Ef·Ll in a bar of resistance Ll²/(qq·mob·Nn) equals qq·mob·Ef²·Nn. -/
theorem power_in_terms_of_field_and_carrier_number (Nn Ll qq mob Ef : ℝ) (hNn : 0 < Nn) (hLl : 0 < Ll) (hqq : 0 < qq) (hmob : 0 < mob)
    (hEf : 0 < Ef) :
    (Ef * Ll) ^ 2 / (Ll ^ 2 / (qq * mob * Nn)) = qq * mob * Ef ^ 2 * Nn := by
  field_simp

/-- The parabolic temperature rise Pp·z·(Ll − z)/(2·kap·Aa·Ll), at position z along a self-heated bar cooled only through its ends, takes the value Pp·Ll/(8·kap·Aa) at the midpoint z = Ll/2. -/
theorem temperature_rise_at_midpoint (Pp Ll Aa kap : ℝ) (hPp : 0 < Pp) (hLl : 0 < Ll) (hAa : 0 < Aa) (hkap : 0 < kap) :
    Pp * (Ll / 2) * (Ll - Ll / 2) / (2 * kap * Aa * Ll) = Pp * Ll / (8 * kap * Aa) := by
  field_simp
  ring

end APiezoresistorWithJohnsonAndHooge
